import Mathlib

/-!
# Diffusion-limited development of a deep trench in a thick resist

A trench is developed into a thick resist. Base diffuses through liquid at rest from the mouth, held at concentration cc, to the floor; the walls neither dissolve nor consume base. The floor recedes at a speed equal to the dissolution coefficient kk times the base concentration there. ss is the base consumed per volume of dissolved resist, and DD is the diffusion coefficient of the base.

Assuming cc ≪ ss and a quasi-steady, linear concentration profile, the base balance at the floor gives the rate law dh/dt = kk·cc/(1 + x). Here h is the trench depth, t is time, and x = kk·ss·h/DD is the ratio of diffusion resistance to surface resistance.

In the theorems, yy is any positive trench depth, tt is the development time, and hsol is the depth at time tt given by (DD/(kk·ss))·(√(1 + 2·kk²·ss·cc·tt/DD) − 1). All parameters are positive.
-/

open Real

namespace DiffusionLimitedDevelopmentOfADeep

/-- At depth yy, with dh/dt given by the rate law, the ratio yy·(dh/dt)/DD of the diffusion time yy²/DD to the deepening time yy/(dh/dt) equals (cc/ss)·x/(1 + x), where x = kk·ss·yy/DD. -/
theorem diffusion_time_to_deepening_time_ratio (kk ss DD cc yy : ℝ) (hkk : 0 < kk) (hss : 0 < ss) (hDD : 0 < DD) (hcc : 0 < cc)
    (hyy : 0 < yy) :
    yy * (kk * cc / (1 + kk * ss * yy / DD)) / DD = cc / ss * (kk * ss * yy / DD) / (1 + kk * ss * yy / DD) := by
  field_simp

/-- At every positive time tt, the depth hsol = (DD/(kk·ss))·(√(1 + 2·kk²·ss·cc·tt/DD) − 1) satisfies the rate law: its derivative with respect to tt equals kk·cc/(1 + kk·ss·hsol/DD). -/
theorem depth_formula_satisfies_rate_law (kk ss DD cc tt hsol : ℝ) (hkk : 0 < kk) (hss : 0 < ss) (hDD : 0 < DD) (hcc : 0 < cc)
    (htt : 0 < tt) (hne : 1 + kk * ss * hsol / DD ≠ 0)
    (ehsol : hsol = DD / (kk * ss) * (√(1 + 2 * kk ^ 2 * ss * cc * tt / DD) - 1)) :
    deriv (fun tt ↦ DD / (kk * ss) * (√(1 + 2 * kk ^ 2 * ss * cc * tt / DD) - 1)) tt = kk * cc / (1 + kk * ss * hsol / DD) := by
  subst ehsol
  have hder : HasDerivAt (fun tt ↦ DD / (kk * ss) * (√(1 + 2 * kk ^ 2 * ss * cc * tt / DD) - 1)) _ tt :=
    ((((((hasDerivAt_id' _).const_mul (2 * kk ^ 2 * ss * cc)).div_const DD).const_add 1).sqrt (by positivity)).sub_const 1).const_mul (DD / (kk * ss))
  rw [hder.deriv]
  grind

end DiffusionLimitedDevelopmentOfADeep
